import Mathlib

/-!
# Interface Charge and Current Transient in a Two-Layer Leaky Dielectric

Two uniform leaky dielectric layers lie in series between plane electrodes, layer 1 at the positive one. The stack is initially neutral, and from time zero a constant voltage U is applied. Charges, capacitances and conductances are per unit area.

Layer i (1 or 2) has thickness dᵢ, permittivity epsᵢ, conductivity sᵢ, capacitance Cᵢ = epsᵢ/dᵢ and conductance Gᵢ = sᵢ/dᵢ. Conduction is ohmic. By Gauss's law the interface charge is C2 times the voltage across layer 2 minus C1 times that across layer 1.

V1f and V2f are the layer voltages at a given interface charge q0. sinf is the steady interface charge and tauf the relaxation time. At time t, qt is the interface charge, V1t the voltage across layer 1, and Jex the terminal current density (conduction plus displacement) minus its steady value.
-/

open Real

namespace InterfaceChargeAndCurrentTransientIn

/-- The conduction current density through layer 1 minus that through layer 2 equals the difference between the steady and the present interface charge, divided by the relaxation time. -/
theorem net_interface_current_eq_relaxation_rate (U C1 C2 G1 G2 q0 V1f V2f sinf tauf : ℝ) (hU : 0 < U) (hC1 : 0 < C1) (hC2 : 0 < C2)
    (hG1 : 0 < G1) (hG2 : 0 < G2) (eV1f : V1f = (C2 * U - q0) / (C1 + C2))
    (eV2f : V2f = (C1 * U + q0) / (C1 + C2))
    (esinf : sinf = U * (G1 * C2 - G2 * C1) / (G1 + G2))
    (etauf : tauf = (C1 + C2) / (G1 + G2)) :
    G1 * V1f - G2 * V2f = (sinf - q0) / tauf := by
  subst etauf esinf eV2f eV1f
  field_simp
  ring

/-- The steady interface charge, written with capacitances and conductances per unit area, equals an expression in the permittivities, conductivities and thicknesses of the layers. -/
theorem steady_charge_in_material_parameters (U eps1 eps2 s1 s2 d1 d2 : ℝ) (hU : 0 < U) (heps1 : 0 < eps1) (heps2 : 0 < eps2)
    (hs1 : 0 < s1) (hs2 : 0 < s2) (hd1 : 0 < d1) (hd2 : 0 < d2) :
    U * (s1 / d1 * (eps2 / d2) - s2 / d2 * (eps1 / d1)) / (s1 / d1 + s2 / d2) = U * (eps2 * s1 - eps1 * s2) / (d1 * s2 + d2 * s1) := by
  field_simp
  ring

/-- For the interface charge sinf · (1 − exp(−t/tauf)), the time derivative equals the conduction current density through layer 1 minus that through layer 2. -/
theorem exponential_charging_satisfies_charge_balance (U C1 C2 G1 G2 t sinf tauf qt : ℝ) (hU : 0 < U) (hC1 : 0 < C1) (hC2 : 0 < C2)
    (hG1 : 0 < G1) (hG2 : 0 < G2) (ht : 0 < t)
    (esinf : sinf = U * (G1 * C2 - G2 * C1) / (G1 + G2))
    (etauf : tauf = (C1 + C2) / (G1 + G2)) (eqt : qt = sinf * (1 - exp ((-t) / tauf))) :
    deriv (fun t ↦ U * (G1 * C2 - G2 * C1) / (G1 + G2) * (1 - exp ((-t) / ((C1 + C2) / (G1 + G2))))) t = G1 * ((C2 * U - qt) / (C1 + C2)) - G2 * ((C1 * U + qt) / (C1 + C2)) := by
  subst eqt etauf esinf
  have hder : HasDerivAt (fun t ↦ U * (G1 * C2 - G2 * C1) / (G1 + G2) * (1 - exp ((-t) / ((C1 + C2) / (G1 + G2))))) _ t :=
    (((hasDerivAt_id' _).fun_neg.div_const ((C1 + C2) / (G1 + G2))).exp.const_sub 1).const_mul (U * (G1 * C2 - G2 * C1) / (G1 + G2))
  rw [hder.deriv]
  field_simp
  ring

/-- When the layers divide the applied voltage as resistors in series, the interface charge given by Gauss's law is the steady charge sinf. -/
theorem steady_charge_from_resistive_divider (U C1 C2 G1 G2 sinf : ℝ) (hU : 0 < U) (hC1 : 0 < C1) (hC2 : 0 < C2) (hG1 : 0 < G1)
    (hG2 : 0 < G2) (esinf : sinf = U * (G1 * C2 - G2 * C1) / (G1 + G2)) :
    C2 * U * G1 / (G1 + G2) - C1 * U * G2 / (G1 + G2) = sinf := by
  subst esinf
  ring

/-- The steady interface charge equals the steady current density times the dielectric relaxation time of layer 2 minus that of layer 1. -/
theorem steady_charge_eq_current_mul_relaxation_time_difference (U C1 C2 G1 G2 sinf : ℝ) (hU : 0 < U) (hC1 : 0 < C1) (hC2 : 0 < C2) (hG1 : 0 < G1)
    (hG2 : 0 < G2) (esinf : sinf = U * (G1 * C2 - G2 * C1) / (G1 + G2)) :
    U * G1 * G2 / (G1 + G2) * (C2 / G2 - C1 / G1) = sinf := by
  subst esinf
  field_simp

/-- During exponential charging, the terminal current density exceeds its steady value by sinf² / (U · tauf · (C1 + C2)) times exp(−t/tauf). -/
theorem excess_terminal_current_eq_steady_charge_sq_mul_exp (U C1 C2 G1 G2 t sinf tauf qt V1t Jex : ℝ) (hU : 0 < U) (hC1 : 0 < C1) (hC2 : 0 < C2)
    (hG1 : 0 < G1) (hG2 : 0 < G2) (ht : 0 < t)
    (esinf : sinf = U * (G1 * C2 - G2 * C1) / (G1 + G2))
    (etauf : tauf = (C1 + C2) / (G1 + G2)) (eqt : qt = sinf * (1 - exp ((-t) / tauf)))
    (eV1t : V1t = (C2 * U - qt) / (C1 + C2))
    (eJex : Jex = G1 * V1t + C1 * deriv (fun t ↦ (C2 * U - U * (G1 * C2 - G2 * C1) / (G1 + G2) * (1 - exp ((-t) / ((C1 + C2) / (G1 + G2))))) / (C1 + C2)) t - U * G1 * G2 / (G1 + G2)) :
    Jex = sinf ^ 2 / (U * tauf * (C1 + C2)) * exp ((-t) / tauf) := by
  subst eJex eV1t eqt etauf esinf
  have hder : HasDerivAt (fun t ↦ (C2 * U - U * (G1 * C2 - G2 * C1) / (G1 + G2) * (1 - exp ((-t) / ((C1 + C2) / (G1 + G2))))) / (C1 + C2)) _ t :=
    (((((hasDerivAt_id' _).fun_neg.div_const ((C1 + C2) / (G1 + G2))).exp.const_sub 1).const_mul (U * (G1 * C2 - G2 * C1) / (G1 + G2))).const_sub (C2 * U)).div_const (C1 + C2)
  rw [hder.deriv]
  field_simp
  ring

/-- The conductance of layer 1 equals (C1 · U + sinf) / (U · tauf). -/
theorem conductance_layer1_from_steady_charge_and_relaxation_time (U C1 C2 G1 G2 sinf tauf : ℝ) (hU : 0 < U) (hC1 : 0 < C1) (hC2 : 0 < C2) (hG1 : 0 < G1)
    (hG2 : 0 < G2) (esinf : sinf = U * (G1 * C2 - G2 * C1) / (G1 + G2))
    (etauf : tauf = (C1 + C2) / (G1 + G2)) :
    (C1 * U + sinf) / (U * tauf) = G1 := by
  subst etauf esinf
  field_simp
  ring

/-- The conductance of layer 2 equals (C2 · U − sinf) / (U · tauf). -/
theorem conductance_layer2_from_steady_charge_and_relaxation_time (U C1 C2 G1 G2 sinf tauf : ℝ) (hU : 0 < U) (hC1 : 0 < C1) (hC2 : 0 < C2) (hG1 : 0 < G1)
    (hG2 : 0 < G2) (esinf : sinf = U * (G1 * C2 - G2 * C1) / (G1 + G2))
    (etauf : tauf = (C1 + C2) / (G1 + G2)) :
    (C2 * U - sinf) / (U * tauf) = G2 := by
  subst etauf esinf
  field_simp
  ring

end InterfaceChargeAndCurrentTransientIn
